import Mathlib

/-!
# Intensity profile under one- and two-photon absorption

A plane light wave enters a semiconductor half-space at normal incidence and loses energy only by one-photon and two-photon absorption. At local intensity I, these remove the powers a·I and b·I² per unit volume. The coefficients a (one-photon) and b (two-photon) are positive and constant. J is the intensity just inside the surface, after reflection has been subtracted, and z is the depth measured inward from the surface. The intensity at depth z is a·J·exp(−a·z) / (a + b·J·(1 − exp(−a·z))), called prof in the first theorem. Derivatives are taken with respect to z, for a steady beam or along a single slice of a pulse, with J held fixed.
-/

open Real

namespace IntensityProfileUnderOneAndTwo

/-- The depth derivative of the intensity profile equals minus the sum of the one-photon term, linear in the intensity, and the two-photon term, quadratic in it. -/
theorem intensity_profile_satisfies_absorption_equation (z a b J prof : ℝ) (hz : 0 < z) (ha : 0 < a) (hb : 0 < b) (hJ : 0 < J)
    (hne : a + b * J * (1 - exp ((-a) * z)) ≠ 0)
    (eprof : prof = a * J * exp ((-a) * z) / (a + b * J * (1 - exp ((-a) * z)))) :
    deriv (fun z ↦ a * J * exp ((-a) * z) / (a + b * J * (1 - exp ((-a) * z)))) z = (-a) * prof - b * prof ^ 2 := by
  subst eprof
  have hder : HasDerivAt (fun z ↦ a * J * exp ((-a) * z) / (a + b * J * (1 - exp ((-a) * z)))) _ z :=
    (((hasDerivAt_id' _).const_mul (-a)).exp.const_mul (a * J)).fun_div (((((hasDerivAt_id' _).const_mul (-a)).exp.const_sub 1).const_mul (b * J)).const_add a) hne
  rw [hder.deriv]
  field_simp

/-- With the two-photon coefficient set to zero, the intensity profile becomes the Beer–Lambert law J·exp(−a·z). -/
theorem profile_without_two_photon_absorption_eq_beer_lambert (z a J : ℝ) (hz : 0 < z) (ha : 0 < a) (hJ : 0 < J)
    (hne : a + 0 * J * (1 - exp ((-a) * z)) ≠ 0) :
    a * J * exp ((-a) * z) / (a + 0 * J * (1 - exp ((-a) * z))) = J * exp ((-a) * z) := by
  grind

/-- The intensity lost per unit depth, which is the power absorbed per unit volume, equals a²·J·(a + b·J)·exp(−a·z) / (a + b·J·(1 − exp(−a·z)))². -/
theorem intensity_loss_per_depth_closed_form (z a b J : ℝ) (hz : 0 < z) (ha : 0 < a) (hb : 0 < b) (hJ : 0 < J)
    (hne : a + b * J * (1 - exp ((-a) * z)) ≠ 0)
    (hne1 : (a + b * J * (1 - exp ((-a) * z))) ^ 2 ≠ 0) :
    -deriv (fun z ↦ a * J * exp ((-a) * z) / (a + b * J * (1 - exp ((-a) * z)))) z = a ^ 2 * J * (a + b * J) * exp ((-a) * z) / (a + b * J * (1 - exp ((-a) * z))) ^ 2 := by
  have hder : HasDerivAt (fun z ↦ a * J * exp ((-a) * z) / (a + b * J * (1 - exp ((-a) * z)))) _ z :=
    (((hasDerivAt_id' _).const_mul (-a)).exp.const_mul (a * J)).fun_div (((((hasDerivAt_id' _).const_mul (-a)).exp.const_sub 1).const_mul (b * J)).const_add a) hne
  rw [hder.deriv]
  ring

end IntensityProfileUnderOneAndTwo
